import Mathlib

/-!
# Leading energy difference between unitary and non-orthogonal orbital-optimised coupled cluster theory

Orbital-optimised coupled cluster theory replaces single excitations by an orbital transformation with excitation coefficient x and de-excitation coefficient y, measured from the Brueckner orbitals. The unitary variant (OCC) imposes y = −x; the non-orthogonal variant (NOCC) varies both independently. With all higher excitations included and weak interaction, NOCC reaches the full configuration interaction energy E_FCI.

The theorems take as given that, to leading order, each occupied–empty orbital pair contributes −dl·x·(y + gg) to W − E_FCI, where W is the coupled cluster energy. Here dl > 0 is the pair's orbital energy gap, and gg is its element of the exact one-particle density matrix in Brueckner orbitals. Wu is this contribution for y = −x.

The last theorem concerns three one-electron quantum dots, each with two levels separated by dl, coupled pairwise with strength et·dl. For each dot, gg = −et³/2 to leading order is taken as given.
-/

open Real

namespace LeadingEnergyDifferenceBetweenUnitaryAnd

/-- For a unitary rotation, y = −x, the pair's contribution Wu = −dl·x·(−x + gg) to W − E_FCI equals dl·x·(x − gg). -/
theorem pair_energy_under_unitary_rotation (x gg dl Wu : ℝ) (hdl : 0 < dl) (eWu : Wu = (-dl) * x * ((-x) + gg)) :
    Wu = dl * x * (x - gg) := by
  subst eWu
  ring

/-- With y = −x, the derivative of the pair's energy contribution with respect to x vanishes at x = gg/2. The equation is written with dl added to both sides. -/
theorem unitary_pair_energy_stationary_at_half_density_element (gg dl : ℝ) (hdl : 0 < dl) :
    deriv (fun x ↦ (-dl) * x * ((-x) + gg)) (gg / 2) + dl = dl := by
  have hder : HasDerivAt (fun x ↦ (-dl) * x * ((-x) + gg)) _ (gg / 2) :=
    ((hasDerivAt_id' _).const_mul (-dl)).fun_mul ((hasDerivAt_id' _).fun_neg.add_const gg)
  rw [hder.deriv]
  ring

/-- At the OCC point x = gg/2, y = −gg/2, the pair's leading-order contribution to W − E_FCI equals −dl·gg²/4. -/
theorem pair_energy_at_occ_point (gg dl : ℝ) (hdl : 0 < dl) :
    (-dl) * (gg / 2) * ((-(gg / 2)) + gg) = (-dl) * gg ^ 2 / 4 := by
  ring

/-- At the OCC point x = gg/2, y = −gg/2, the squared sum of the partial derivatives of −dl·x·(y + gg) with respect to x and y, divided by 4·dl, equals dl·gg²/4, the pair's leading-order contribution to E_NOCC − E_OCC. -/
theorem pair_energy_correction_from_gradient_sum (gg dl : ℝ) (hdl : 0 < dl) :
    (deriv (fun x ↦ (-dl) * x * ((-gg) / 2 + gg)) (gg / 2) + deriv (fun y ↦ (-dl) * (gg / 2) * (y + gg)) ((-gg) / 2)) ^ 2 / (4 * dl) = dl * gg ^ 2 / 4 := by
  have hder1 : HasDerivAt (fun x ↦ (-dl) * x * ((-gg) / 2 + gg)) _ (gg / 2) :=
    ((hasDerivAt_id' _).const_mul (-dl)).mul_const ((-gg) / 2 + gg)
  have hder2 : HasDerivAt (fun y ↦ (-dl) * (gg / 2) * (y + gg)) _ ((-gg) / 2) :=
    ((hasDerivAt_id' _).add_const gg).const_mul ((-dl) * (gg / 2))
  rw [hder1.deriv, hder2.deriv]
  field_simp
  ring

/-- For three dots with gg = −et³/2 each, the leading-order expression 3·dl·gg²/4 for E_NOCC − E_OCC equals 3·dl·et⁶/16. -/
theorem three_dot_energy_correction_sixth_order (et dl : ℝ) (het : 0 < et) (hdl : 0 < dl) :
    3 * dl * ((-et ^ 3) / 2) ^ 2 / 4 = 3 * dl * et ^ 6 / 16 := by
  ring

end LeadingEnergyDifferenceBetweenUnitaryAnd
